import Mathlib

/-!
# Electron spin flips in the EPR linewidths of a tumbling complex

A complex with electron spin 1/2, nuclear spin I and coaxial axial g and A tensors tumbles isotropically in a fixed field B₀. Its EPR lines are resolved, and their widths 1/T₂ (half width at half height, angular frequency) follow from second-order relaxation theory for small fluctuations, with one electron flip frequency w for all lines.

Here x is the cosine of the angle between the tensor axis and the field, m the nuclear projection, and K = I(I+1). The anisotropies are q = μ_B(g∥ − g⊥)B₀/ħ and d = A∥ − A⊥, both in rad/s. The rotational correlation time is s, and v stands for 1/(1 + w²s²), the weight of electron flips relative to zero-frequency terms; the theorems that contain v take it as any positive number.
-/

open Real

namespace ElectronSpinFlipsInTheEpr

/-- The coefficient of the term S₊I₋ in the anisotropic coupling, in units of d, is (1 − x²)/4 − 1/6. It equals −(x² − 1/3)/4. -/
theorem opposite_flip_coefficient_eq (x : ℝ) :
    (1 - x ^ 2) / 4 - 1 / 6 = (-(x ^ 2 - 1 / 3)) / 4 := by
  ring

/-- The mean squared matrix elements for electron flips with the nuclear spin unchanged, flipped oppositely or flipped in parallel, summed over both electron states and multiplied by sv, give the flip contribution to the width. It equals sv[(q + dm)²/15 + 7d²(K − m²)/90]. -/
theorem electron_flip_width_from_matrix_elements (m q d K s v : ℝ) (hK : 0 < K) (hs : 0 < s) (hv : 0 < v) :
    s * v * (2 * (q + d * m) ^ 2 / 30 + (d ^ 2 / 180 + d ^ 2 / 30) * (K - m * (m + 1) + (K - m * (m - 1)))) = s * v * ((q + d * m) ^ 2 / 15 + 7 * d ^ 2 * (K - m ^ 2) / 90) := by
  ring

/-- The difference between 1/(2w) and the electron-flip prefactor s/(1 + w²s²) equals (1 − ws)² divided by 2w(1 + w²s²). -/
theorem flip_prefactor_gap_to_half_inverse_frequency (s w : ℝ) (hs : 0 < s) (hw : 0 < w) :
    1 / (2 * w) - s / (1 + w ^ 2 * s ^ 2) = (1 - w * s) ^ 2 / (2 * w * (1 + w ^ 2 * s ^ 2)) := by
  field_simp
  ring

/-- The linewidth including electron flips is a quadratic polynomial in m. Its linear coefficient is 8qds(1 + 3v/4)/45 and its quadratic coefficient is d²s(1 − v/5)/18. -/
theorem linewidth_with_flips_quadratic_in_m (m q d K s v : ℝ) (hK : 0 < K) (hs : 0 < s) (hv : 0 < v) :
    s * ((4 / 45 + v / 15) * (q + d * m) ^ 2 + (1 / 30 + 7 * v / 90) * d ^ 2 * (K - m ^ 2)) = s * ((4 / 45 + v / 15) * q ^ 2 + (1 / 30 + 7 * v / 90) * K * d ^ 2) + 8 * q * d * s * (1 + 3 * v / 4) * m / 45 + d ^ 2 * s * (1 - v / 5) * m ^ 2 / 18 := by
  ring

/-- The constant term of the linewidth with electron flips, minus the flip-free constant term evaluated at the apparent correlation time s(1 + 3v/4), equals 19Kd²sv/360. -/
theorem constant_width_surplus_at_apparent_time (q d K s v : ℝ) (hK : 0 < K) (hs : 0 < s) (hv : 0 < v) :
    s * ((4 / 45 + v / 15) * q ^ 2 + (1 / 30 + 7 * v / 90) * K * d ^ 2) - s * (1 + 3 * v / 4) * (4 * q ^ 2 / 45 + K * d ^ 2 / 30) = 19 * K * d ^ 2 * s * v / 360 := by
  ring

end ElectronSpinFlipsInTheEpr
